import Mathlib

/-!
# Resistance-error plateau from cyclic back-hopping in a magnetic tunnel junction

A magnetic tunnel junction, initially parallel (P), is to be written antiparallel (AP) by a constant current pulse of duration tt. In P the free layer reverses at rate kf > 0. In AP the reference layer reverses at rate kr > 0 (back-hopping), giving P again. Reversals are instantaneous and memoryless, the rates are constant and unchanged when both layers are reversed, and no other transitions occur.

The resistance error pd is the probability that the pulse ends in P. The theorems take its formula as given:

pd = (kr + kf·exp(−(kf + kr)·tt))/(kf + kr).

Its long-pulse plateau is kr/(kf + kr). The dimensionless variables are ss = kf·tt and rr = kr/kf, or alternatively yy = kr·tt and qq = kf/kr. The symbol fac is a positive scale factor.
-/

open Real

namespace ResistanceErrorPlateauFromCyclicBack

/-- The resistance error satisfies the rate equation d(pd)/d(tt) = −kf·pd + kr·(1 − pd), with loss from P by free-layer reversal and gain by back-hopping. -/
theorem resistance_error_satisfies_rate_equation (kf kr tt pd : ℝ) (hkf : 0 < kf) (hkr : 0 < kr) (htt : 0 < tt)
    (epd : pd = (kr + kf * exp ((-(kf + kr)) * tt)) / (kf + kr)) :
    deriv (fun tt ↦ (kr + kf * exp ((-(kf + kr)) * tt)) / (kf + kr)) tt = (-kf) * pd + kr * (1 - pd) := by
  subst epd
  have hder : HasDerivAt (fun tt ↦ (kr + kf * exp ((-(kf + kr)) * tt)) / (kf + kr)) _ tt :=
    ((((hasDerivAt_id' _).const_mul (-(kf + kr))).exp.const_mul kf).const_add kr).div_const (kf + kr)
  rw [hder.deriv]
  field_simp
  ring

/-- The derivative of the resistance error with respect to the pulse duration is −kf·exp(−(kf + kr)·tt). -/
theorem resistance_error_time_derivative (kf kr tt : ℝ) (hkf : 0 < kf) (hkr : 0 < kr) (htt : 0 < tt) :
    deriv (fun tt ↦ (kr + kf * exp ((-(kf + kr)) * tt)) / (kf + kr)) tt = (-kf) * exp ((-(kf + kr)) * tt) := by
  have hder : HasDerivAt (fun tt ↦ (kr + kf * exp ((-(kf + kr)) * tt)) / (kf + kr)) _ tt :=
    ((((hasDerivAt_id' _).const_mul (-(kf + kr))).exp.const_mul kf).const_add kr).div_const (kf + kr)
  rw [hder.deriv]
  field_simp

/-- With ss = kf·tt and rr = kr/kf, the resistance error equals (rr + exp(−(1 + rr)·ss))/(1 + rr). -/
theorem resistance_error_dimensionless_form (kf kr tt pd : ℝ) (hkf : 0 < kf) (hkr : 0 < kr) (htt : 0 < tt)
    (epd : pd = (kr + kf * exp ((-(kf + kr)) * tt)) / (kf + kr)) :
    (kr / kf + exp ((-(1 + kr / kf)) * (kf * tt))) / (1 + kr / kf) = pd := by
  subst epd
  field_simp

/-- Multiplying both rates by fac and dividing the pulse duration by fac leaves the resistance error unchanged. -/
theorem resistance_error_invariant_under_rate_and_time_rescaling (kf kr tt fac pd : ℝ) (hkf : 0 < kf) (hkr : 0 < kr) (htt : 0 < tt) (hfac : 0 < fac)
    (epd : pd = (kr + kf * exp ((-(kf + kr)) * tt)) / (kf + kr)) :
    (fac * kr + fac * kf * exp ((-(fac * kf + fac * kr)) * (tt / fac))) / (fac * kf + fac * kr) = pd := by
  subst epd
  field_simp

/-- The excess of the resistance error over its plateau, divided by one minus the plateau, equals exp(−(kf + kr)·tt). -/
theorem normalised_excess_over_plateau_decays_exponentially (kf kr tt pd : ℝ) (hkf : 0 < kf) (hkr : 0 < kr) (htt : 0 < tt)
    (hne : 1 - kr / (kf + kr) ≠ 0)
    (epd : pd = (kr + kf * exp ((-(kf + kr)) * tt)) / (kf + kr)) :
    (pd - kr / (kf + kr)) / (1 - kr / (kf + kr)) = exp ((-(kf + kr)) * tt) := by
  subst epd
  grind

/-- At rr = 0, that is, without back-hopping, the dimensionless form of the resistance error reduces to exp(−ss). -/
theorem resistance_error_without_back_hopping (ss : ℝ) (hss : 0 < ss) :
    (0 + exp ((-(1 + 0)) * ss)) / (1 + 0) = exp (-ss) := by
  ring

/-- At fixed ss, the derivative of the resistance error with respect to rr at rr = 0 is 1 − (1 + ss)·exp(−ss). -/
theorem resistance_error_first_order_coefficient_in_back_hopping (ss : ℝ) (hss : 0 < ss) :
    deriv (fun rr ↦ (rr + exp ((-(1 + rr)) * ss)) / (1 + rr)) 0 = 1 - (1 + ss) * exp (-ss) := by
  have hder : HasDerivAt (fun rr ↦ (rr + exp ((-(1 + rr)) * ss)) / (1 + rr)) _ 0 :=
    ((hasDerivAt_id' _).fun_add (((hasDerivAt_id' _).const_add 1).fun_neg.mul_const ss).exp).fun_div ((hasDerivAt_id' _).const_add 1) (by positivity)
  rw [hder.deriv]
  ring

/-- With qq = kf/kr and yy = kr·tt, the probability 1 − pd of ending in AP equals qq·(1 − exp(−(1 + qq)·yy))/(1 + qq). -/
theorem success_probability_dimensionless_form (kf kr tt pd : ℝ) (hkf : 0 < kf) (hkr : 0 < kr) (htt : 0 < tt)
    (epd : pd = (kr + kf * exp ((-(kf + kr)) * tt)) / (kf + kr)) :
    kf / kr * (1 - exp ((-(1 + kf / kr)) * (kr * tt))) / (1 + kf / kr) = 1 - pd := by
  subst epd
  field_simp
  ring

/-- At fixed yy, the derivative of the probability of ending in AP with respect to qq at qq = 0 is 1 − exp(−yy). -/
theorem success_probability_first_order_coefficient_in_free_layer_rate (yy : ℝ) (hyy : 0 < yy) :
    deriv (fun qq ↦ qq * (1 - exp ((-(1 + qq)) * yy)) / (1 + qq)) 0 = 1 - exp (-yy) := by
  have hder : HasDerivAt (fun qq ↦ qq * (1 - exp ((-(1 + qq)) * yy)) / (1 + qq)) _ 0 :=
    ((hasDerivAt_id' _).fun_mul ((((hasDerivAt_id' _).const_add 1).fun_neg.mul_const yy).exp.const_sub 1)).fun_div ((hasDerivAt_id' _).const_add 1) (by positivity)
  rw [hder.deriv]
  ring

/-- The coefficient f(ss) = 1 − (1 + ss)·exp(−ss) satisfies df/d(ss) = −f + 1 − exp(−ss). This is the rate equation, at first order in rr, for the probability rr·f of the parallel configuration with both layers reversed. -/
theorem back_hopping_coefficient_satisfies_first_order_rate_equation (ss : ℝ) (hss : 0 < ss) :
    deriv (fun ss ↦ 1 - (1 + ss) * exp (-ss)) ss = (-(1 - (1 + ss) * exp (-ss))) + 1 - exp (-ss) := by
  have hder : HasDerivAt (fun ss ↦ 1 - (1 + ss) * exp (-ss)) _ ss :=
    (((hasDerivAt_id' _).const_add 1).fun_mul (hasDerivAt_id' _).fun_neg.exp).const_sub 1
  rw [hder.deriv]
  ring

end ResistanceErrorPlateauFromCyclicBack
